import Mathlib

/-!
# Energy normalisation of a surface polariton mode

A lossless, nonmagnetic half-space borders vacuum. Its permittivity is ε = eb + Om²/(wT² − x²), where x is the angular frequency ω, eb the background permittivity, wT the oscillator resonance frequency and Om² the oscillator strength. Further, a = −ε and eta = ω dε/dω.

For a > 1 a surface polariton exists. With k = ω/c, its in-plane wave number is K = k√(a/(a − 1)), and its fields decay at the rate κ₁ = k/√(a − 1) in vacuum and κ₂ = aκ₁ in the medium. Its dispersion factor is D = (ω/K) dK/dω = 1 + eta/(2a(a − 1)). Its mean energy over an area S is Sμ₀|H₀|²L, where H₀e^(−iωt) + c.c. is the magnetic field at the surface; this defines the length L. The expressions for D and for the contributions to L are taken as given.
-/

open Real

namespace EnergyNormalisationOfASurfacePolariton

/-- Away from the resonance, the oscillator permittivity satisfies d(ωε)/dω = eb + Om²(wT² + ω²)/(wT² − ω²)². This is the coefficient of ε₀|E|² in the medium's time-averaged energy density. -/
theorem deriv_frequency_mul_permittivity (x wT Om eb : ℝ) (hx : 0 < x) (hwT : 0 < wT) (hOm : 0 < Om) (heb : 0 < eb)
    (hne : wT ^ 2 - x ^ 2 ≠ 0) (hne1 : (wT ^ 2 - x ^ 2) ^ 2 ≠ 0) :
    deriv (fun x ↦ x * (eb + Om ^ 2 / (wT ^ 2 - x ^ 2))) x = eb + Om ^ 2 * (wT ^ 2 + x ^ 2) / (wT ^ 2 - x ^ 2) ^ 2 := by
  have hder : HasDerivAt (fun x ↦ x * (eb + Om ^ 2 / (wT ^ 2 - x ^ 2))) _ x :=
    (hasDerivAt_id' _).fun_mul (((hasDerivAt_const _ (Om ^ 2)).fun_div (((hasDerivAt_id' _).fun_pow 2).const_sub (wT ^ 2)) hne).const_add eb)
  rw [hder.deriv]
  field_simp
  ring

/-- The vacuum and medium contributions to kL, written in terms of a and eta, add up to ((a + 1)√(a − 1)/a)·D. -/
theorem vacuum_and_medium_contributions_to_mode_length_sum (a eta : ℝ) (ha : 0 < a) (heta : 0 < eta) (hne : a - 1 ≠ 0) (hne1 : (a - 1) * a ^ 2 ≠ 0)
    (hne2 : 2 * a * (a - 1) ≠ 0) :
    √(a - 1) / 2 * ((a + 1) / (a - 1) + 1) + √(a - 1) / (2 * a) * ((eta - a) * (a + a ^ 2) / ((a - 1) * a ^ 2) + 1) = (a + 1) * √(a - 1) / a * (1 + eta / (2 * a * (a - 1))) := by
  field_simp
  ring

/-- The collected expression for κ₁L, namely ½[2a/(a − 1) − 2/(a(a − 1)) + eta(a + 1)/(a²(a − 1))], equals ((a + 1)/a)·D. -/
theorem mode_length_factors_through_dispersion_factor (a eta : ℝ) (ha : 0 < a) (heta : 0 < eta) (hne : a - 1 ≠ 0) (hne1 : a * (a - 1) ≠ 0)
    (hne2 : a ^ 2 * (a - 1) ≠ 0) (hne3 : 2 * a * (a - 1) ≠ 0) :
    (2 * a / (a - 1) - 2 / (a * (a - 1)) + eta * (a + 1) / (a ^ 2 * (a - 1))) / 2 = (a + 1) / a * (1 + eta / (2 * a * (a - 1))) := by
  field_simp
  ring

end EnergyNormalisationOfASurfacePolariton
